import Mathlib

/-!
# Surface coverage by ion damage zones with a finite lifetime

Ions strike a surface at random, uniformly in space and time, with flux J (hits per unit area and unit time). Each hit at once creates a damaged zone of projected area A. Zones may overlap, and each vanishes as a whole, independently of the others, with constant probability 1/tau per unit time, so tau is the mean lifetime. The beam starts at time zero on a surface without zones, and t is the time since then.

The number of live zones over a surface point is then Poisson distributed. Its mean at time t is mt, so exp(-mt) is the uncovered fraction of the surface and mt * exp(-mt) the fraction under exactly one live zone. In the steady state the mean is x = J * A * tau, the dimensionless flux.
-/

open Real

namespace SurfaceCoverageByIonDamageZones

/-- The time derivative of the covered fraction is J * A times the uncovered fraction, minus the singly covered fraction divided by the mean lifetime. -/
theorem deriv_covered_fraction_eq_gain_sub_loss (J A tau t mt : ℝ) (hJ : 0 < J) (hA : 0 < A) (htau : 0 < tau) (ht : 0 < t)
    (emt : mt = J * A * tau * (1 - exp ((-t) / tau))) :
    deriv (fun t ↦ 1 - exp (-(J * A * tau * (1 - exp ((-t) / tau))))) t = J * A * exp (-mt) - mt * exp (-mt) / tau := by
  subst emt
  have hder : HasDerivAt (fun t ↦ 1 - exp (-(J * A * tau * (1 - exp ((-t) / tau))))) _ t :=
    ((((hasDerivAt_id' _).fun_neg.div_const tau).exp.const_sub 1).const_mul (J * A * tau)).fun_neg.exp.const_sub 1
  rw [hder.deriv]
  field_simp
  ring

/-- The derivative of the steady-state singly covered fraction x * exp(-x) with respect to the dimensionless flux x is (1 - x) * exp(-x). -/
theorem deriv_steady_singly_covered_fraction (x : ℝ) (hx : 0 < x) :
    deriv (fun x ↦ x * exp (-x)) x = (1 - x) * exp (-x) := by
  have hder : HasDerivAt (fun x ↦ x * exp (-x)) _ x :=
    (hasDerivAt_id' _).fun_mul (hasDerivAt_id' _).fun_neg.exp
  rw [hder.deriv]
  ring

/-- The steady-state fraction of the surface under two or more live zones is 1 - (1 + x) * exp(-x). Its derivative with respect to the dimensionless flux x is x * exp(-x). -/
theorem deriv_steady_multiply_covered_fraction (x : ℝ) (hx : 0 < x) :
    deriv (fun x ↦ 1 - (1 + x) * exp (-x)) x = x * exp (-x) := by
  have hder : HasDerivAt (fun x ↦ 1 - (1 + x) * exp (-x)) _ x :=
    (((hasDerivAt_id' _).const_add 1).fun_mul (hasDerivAt_id' _).fun_neg.exp).const_sub 1
  rw [hder.deriv]
  ring

end SurfaceCoverageByIonDamageZones
